import Mathlib

/-!
# Exchange virial relation: density scaling, potential gradient and origin dependence in a Li⁺ model

Two electrons, as in Li⁺, share one exponential orbital with exponent z > 0 (atomic units). At distance r from its centre, their density is n = (2z³/π)exp(−2zr); scaling by g gives g³n(gr). Qr counts the electrons within radius r. The exchange potential is −[1−exp(−2zr)(1+zr)]/r. The Levy–Perdew relation equates the exchange energy to this potential's virial, where the virial of a potential v about a point a is −∫n(x−a)·∇v d³x.

For comparison, the functional G = −∫n/|x| d³x, with potential −1/|x|, is evaluated for the density centred at distance d from the origin. GA is its value, which is also its virial about the origin; WG is its virial about the density's centre. The closed forms of the exchange potential, Qr, GA and WG are taken as given.
-/

open Real

namespace ExchangeVirialRelationDensityScalingPotential

/-- For the exponential density, the derivative of the scaled density g³n(gr) with respect to g at g = 1 equals 3n + r dn/dr. -/
theorem scaled_density_derivative_at_one (z r n : ℝ) (hz : 0 < z) (hr : 0 < r) (en : n = 2 * z ^ 3 / π * exp ((-2) * z * r)) :
    deriv (fun g ↦ g ^ 3 * (2 * z ^ 3 / π * exp ((-2) * z * (g * r)))) 1 = 3 * n + r * deriv (fun r ↦ 2 * z ^ 3 / π * exp ((-2) * z * r)) r := by
  subst en
  have hder1 : HasDerivAt (fun g ↦ g ^ 3 * (2 * z ^ 3 / π * exp ((-2) * z * (g * r)))) _ 1 :=
    ((hasDerivAt_id' _).fun_pow 3).fun_mul ((((hasDerivAt_id' _).mul_const r).const_mul ((-2) * z)).exp.const_mul (2 * z ^ 3 / π))
  have hder2 : HasDerivAt (fun r ↦ 2 * z ^ 3 / π * exp ((-2) * z * r)) _ r :=
    ((hasDerivAt_id' _).const_mul ((-2) * z)).exp.const_mul (2 * z ^ 3 / π)
  rw [hder1.deriv, hder2.deriv]
  ring

/-- At every r > 0, the radial derivative of the model's exchange potential equals Qr/(2r²), where Qr is the number of electrons within radius r. -/
theorem exchange_potential_derivative_eq_enclosed_charge_over_two_r_sq (z r Qr : ℝ) (hz : 0 < z) (hr : 0 < r)
    (eQr : Qr = 2 * (1 - exp ((-2) * z * r) * (1 + 2 * z * r + 2 * z ^ 2 * r ^ 2))) :
    deriv (fun r ↦ (-(1 - exp ((-2) * z * r) * (1 + z * r))) / r) r = Qr / (2 * r ^ 2) := by
  subst eQr
  have hder : HasDerivAt (fun r ↦ (-(1 - exp ((-2) * z * r) * (1 + z * r))) / r) _ r :=
    ((((hasDerivAt_id' _).const_mul ((-2) * z)).exp.fun_mul (((hasDerivAt_id' _).const_mul z).const_add 1)).const_sub 1).fun_neg.fun_div (hasDerivAt_id' _) (by positivity)
  rw [hder.deriv]
  ring

/-- For the potential −1/|x|, the closed forms of the virial about the density's centre and the virial about the origin differ by WG − GA = Q(d)/d. Here Q(d) = 2[1 − exp(−2zd)(1 + 2zd + 2z²d²)] is the number of electrons within distance d of the density's centre. -/
theorem virial_shift_eq_enclosed_charge_over_distance (z d GA WG : ℝ) (hz : 0 < z) (hd : 0 < d)
    (eGA : GA = (-2) * (1 - exp ((-2) * z * d) * (1 + z * d)) / d)
    (eWG : WG = (-2) * z * exp ((-2) * z * d) * (1 + 2 * z * d)) :
    WG - GA = 2 * (1 - exp ((-2) * z * d) * (1 + 2 * z * d + 2 * z ^ 2 * d ^ 2)) / d := by
  subst eWG eGA
  field_simp
  ring

end ExchangeVirialRelationDensityScalingPotential
